import Mathlib

/-!
# Image dipole at a metal surface and the correction for a finite metal response

A nonpolar molecule, treated as a point dipole with isotropic fluctuations, is attracted to a flat metal surface; retardation is neglected. In the first theorem the dipole at one instant has components px, py (parallel to the surface) and pz (along the normal). It sits at height zz above the surface, and its image (−px, −py, pz) lies at depth zz below. The surface point considered has in-plane coordinates x, y, measured from the point directly beneath the dipole, and ep is the vacuum permittivity.

In the second theorem the metal is a lossless Drude metal, and all dipole transitions of the molecule have one frequency. q is this frequency divided by that of the metal's surface modes. Second-order perturbation theory then gives 1/(1 + q) for the interaction energy divided by its ideal-metal value at the same mean square dipole.
-/

open Real

namespace ImageDipoleAtAMetalSurface

/-- At every point of the metal surface, the electrostatic potentials of the dipole and of its image add up to zero. -/
theorem dipole_and_image_potentials_cancel_on_surface (x y px py pz zz ep : ℝ) (hzz : 0 < zz) (hep : 0 < ep)
    (hne : 4 * π * ep * (√(x ^ 2 + y ^ 2 + (0 + zz) ^ 2)) ^ 3 ≠ 0)
    (hne1 : 4 * π * ep * (√(x ^ 2 + y ^ 2 + (0 - zz) ^ 2)) ^ 3 ≠ 0) :
    ((-px) * x - py * y + pz * (0 + zz)) / (4 * π * ep * (√(x ^ 2 + y ^ 2 + (0 + zz) ^ 2)) ^ 3) + (px * x + py * y + pz * (0 - zz)) / (4 * π * ep * (√(x ^ 2 + y ^ 2 + (0 - zz) ^ 2)) ^ 3) = 0 := by
  ring

/-- For every positive frequency ratio q, the energy ratio 1/(1 + q) equals the first-order expression 1 − q plus the remainder q²/(1 + q). -/
theorem energy_ratio_eq_first_order_plus_remainder (q : ℝ) (hq : 0 < q) :
    1 / (1 + q) = 1 - q + q ^ 2 / (1 + q) := by
  field_simp
  ring

end ImageDipoleAtAMetalSurface
